import Mathlib

/-!
# Voltage exponent of filament growth with early growth during debonding

A conductive filament grows along a glass-resin interface between two copper via walls a distance Ls apart, under constant bias Us. The interface debonds in a time Ts that does not depend on the bias. The tip speed is proportional to the uniform field in the remaining gap. On the debonded interface the filament crosses the whole gap in the time Bs·Ls²/Us, where Bs is 1/(2 × tip speed per unit field). During debonding the tip speed per unit field is smaller by the constant factor es, with 0 < es < 1, and the filament is still incomplete when debonding ends. The life is then (1 − es)·Ts + Bs·Ls²/Us; without early growth it is Ts + Bs·Ls²/Us. The voltage exponent is −d ln(life)/d ln Us. Its value without early growth is fs, and with early growth it is fs/(1 − es·(1 − fs)).
-/

open Real

namespace VoltageExponentOfFilamentGrowthWith

/-- For the life without early growth, the voltage exponent equals the crossing time divided by the life. -/
theorem voltage_exponent_without_early_growth (Ls Us Ts Bs : ℝ) (hLs : 0 < Ls) (hUs : 0 < Us) (hTs : 0 < Ts) (hBs : 0 < Bs) :
    (-Us) * deriv (fun Us ↦ log (Ts + Bs * Ls ^ 2 / Us)) Us = Bs * Ls ^ 2 / Us / (Ts + Bs * Ls ^ 2 / Us) := by
  have hder : HasDerivAt (fun Us ↦ log (Ts + Bs * Ls ^ 2 / Us)) _ Us :=
    (((hasDerivAt_const _ (Bs * Ls ^ 2)).fun_div (hasDerivAt_id' _) (by positivity)).const_add Ts).log (by positivity)
  rw [hder.deriv]
  field_simp
  ring

/-- For the life with early growth, the voltage exponent equals the crossing time on the debonded interface divided by the life. -/
theorem voltage_exponent_with_early_growth (Ls Us Ts Bs es : ℝ) (hLs : 0 < Ls) (hUs : 0 < Us) (hTs : 0 < Ts) (hBs : 0 < Bs)
    (hes : 0 < es) (hne : (1 - es) * Ts + Bs * Ls ^ 2 / Us ≠ 0) :
    (-Us) * deriv (fun Us ↦ log ((1 - es) * Ts + Bs * Ls ^ 2 / Us)) Us = Bs * Ls ^ 2 / Us / ((1 - es) * Ts + Bs * Ls ^ 2 / Us) := by
  have hder : HasDerivAt (fun Us ↦ log ((1 - es) * Ts + Bs * Ls ^ 2 / Us)) _ Us :=
    (((hasDerivAt_const _ (Bs * Ls ^ 2)).fun_div (hasDerivAt_id' _) (by positivity)).const_add ((1 - es) * Ts)).log hne
  rw [hder.deriv]
  field_simp
  ring

/-- The derivative of the voltage exponent with respect to es, at es = 0 and fixed fs, is fs·(1 − fs). -/
theorem deriv_exponent_at_zero_early_transport (fs : ℝ) (hfs : 0 < fs) (hne : 1 - 0 * (1 - fs) ≠ 0) :
    deriv (fun es ↦ fs / (1 - es * (1 - fs))) 0 = fs * (1 - fs) := by
  have hder : HasDerivAt (fun es ↦ fs / (1 - es * (1 - fs))) _ 0 :=
    (hasDerivAt_const _ fs).fun_div (((hasDerivAt_id' _).mul_const (1 - fs)).const_sub 1) (by positivity)
  rw [hder.deriv]
  ring

/-- The voltage exponent with early growth minus its first-order approximation fs + es·fs·(1 − fs) is exactly es²·(1 − fs)² times the exponent itself. -/
theorem exponent_first_order_remainder (es fs : ℝ) (hes : 0 < es) (hfs : 0 < fs) (hne : 1 - es * (1 - fs) ≠ 0) :
    fs / (1 - es * (1 - fs)) - fs - es * fs * (1 - fs) = es ^ 2 * (1 - fs) ^ 2 * fs / (1 - es * (1 - fs)) := by
  field_simp
  ring

end VoltageExponentOfFilamentGrowthWith
